import Mathlib

/-!
# Scaling exponents of the fidelity susceptibility at a quantum critical point

A lattice system with Hamiltonian H₀ + g Σ_r v(r) has a continuous quantum phase transition at g = g_c. Its ground-state fidelity susceptibility per site is the integral of τ G(r, τ) over space and imaginary time τ, where G is the connected correlation function of v. In the theorems, ds is the spatial dimension d, zs the dynamic exponent z, and ns the correlation-length exponent ν, all positive.

Scaling is assumed: under r → r/b and τ → τ/b^z, v has dimension Δ = d + z − 1/ν. For dν < 2, the divergent part of the susceptibility per site then acquires the factor b^κ, with κ = d + 2z − 2Δ: b^d from the spatial measure, b^(2z) from τ dτ, and b^(−2Δ) from G. Away from the critical point one chooses b = |g − g_c|^(−ν). The theorems give the algebra of these exponents.
-/

open Real

namespace ScalingExponentsOfTheFidelitySusceptibility

/-- With Δ = d + z − 1/ν, the scaling exponent κ = d + 2z − 2Δ of the fidelity susceptibility per site equals 2/ν − d. The dynamic exponent z cancels. -/
theorem susceptibility_scaling_exponent_independent_of_dynamic_exponent (ds zs ns : ℝ) (hds : 0 < ds) (hzs : 0 < zs) (hns : 0 < ns) :
    ds + 2 * zs - 2 * (ds + zs - 1 / ns) = 2 / ns - ds := by
  ring

/-- For κ = 2/ν − d, the exponent −νκ of |g − g_c| in the factor b^κ at b = |g − g_c|^(−ν) equals dν − 2. -/
theorem off_critical_susceptibility_exponent_eq_d_nu_sub_two (ds ns : ℝ) (hds : 0 < ds) (hns : 0 < ns) :
    (-ns) * (2 / ns - ds) = ds * ns - 2 := by
  field_simp
  ring

end ScalingExponentsOfTheFidelitySusceptibility
